import Mathlib

/-!
# Average floor etch rate in time-multiplexed silicon etching

Silicon is etched in cycles, each a deposition step followed directly by an etch step. Deposition leaves a film on the trench floor. The etch step first removes this film and then etches the bare silicon. All rates are constant, and the floor is bare at the start of each cycle.

The symbol f is the film's net deposition rate on the floor divided by its removal rate there in the etch step. The symbols x and y are the ratios of etch time to deposition time in two cycles, and a and b are the deposition times of these cycles, in that order. For x ≥ f, the etch step is long enough to clear the floor, and (x − f)/(1 + x) is the relative rate: the floor's average etch rate over the full cycle, divided by the etch rate of bare silicon. The same holds for y.
-/

open Real

namespace AverageFloorEtchRateInTime

/-- The relative rate at time ratio y minus that at time ratio x equals (1 + f)(y − x)/((1 + x)(1 + y)). -/
theorem relative_rate_difference_between_two_cycles (x y f : ℝ) (hx : 0 < x) (hy : 0 < y) (hf : 0 < f) :
    (y - f) / (1 + y) - (x - f) / (1 + x) = (1 + f) * (y - x) / ((1 + x) * (1 + y)) := by
  field_simp
  ring

/-- The derivative of the relative rate with respect to the ratio of etch time to deposition time, at fixed f, is (1 + f)/(1 + x)². -/
theorem deriv_relative_rate_wrt_time_ratio (x f : ℝ) (hx : 0 < x) (hf : 0 < f) :
    deriv (fun x ↦ (x - f) / (1 + x)) x = (1 + f) / (1 + x) ^ 2 := by
  have hder : HasDerivAt (fun x ↦ (x - f) / (1 + x)) _ x :=
    ((hasDerivAt_id' _).sub_const f).fun_div ((hasDerivAt_id' _).const_add 1) (by positivity)
  rw [hder.deriv]
  ring

/-- The relative rate equals one minus (1 + f)/(1 + x), the share of the cycle time spent on depositing film and clearing it from the floor. -/
theorem relative_rate_eq_one_sub_deposition_and_clearing_share (x f : ℝ) (hx : 0 < x) (hf : 0 < f) :
    (x - f) / (1 + x) = 1 - (1 + f) / (1 + x) := by
  field_simp
  ring

/-- The relative rate over two different cycles together equals that of a single cycle whose time ratio is their total etch time divided by their total deposition time. -/
theorem relative_rate_of_two_cycles_eq_rate_at_total_time_ratio (x y f a b : ℝ) (hx : 0 < x) (hy : 0 < y) (hf : 0 < f) (ha : 0 < a) (hb : 0 < b) :
    ((x - f) * a + (y - f) * b) / ((1 + x) * a + (1 + y) * b) = ((x * a + y * b) / (a + b) - f) / (1 + (x * a + y * b) / (a + b)) := by
  field_simp
  ring

end AverageFloorEtchRateInTime
